import Mathlib

/-!
# Exponents of Hoeffding's and Bennett's bounds on converter clipping

A converter reads the count S of a column of n binary cells, each contributing 1 independently with probability p. The count has mean μ = np and variance V = np(1 − p). It is clipped when |S − μ| ≥ t, so t is the half-width of the converter's window, in counts. Markov's inequality applied to exp[λ(S − μ)], with λ > 0 written lam, and the bound λ²/8 on each cell's log moment-generating function about its mean limit the upper tail probability to exp(−λt + nλ²/8). This leads to Hoeffding's bound 2exp(−2t²/n) on clipping. Keeping the variance gives Bennett's bound 2exp[−V g(t/V)], with g(u) = (1 + u)ln(1 + u) − u. For two cells with p < 1/2, the choice t = 2(1 − p) clips only count 2. The theorems are algebraic identities for these exponents; log is the natural logarithm.
-/

open Real

namespace ExponentsOfHoeffdingSAndBennett

/-- For positive λ, t and n, the exponent −λt + nλ²/8 of the tail bound equals (n/8)(λ − 4t/n)² − 2t²/n. -/
theorem hoeffding_exponent_completed_square (lam t n : ℝ) (hlam : 0 < lam) (ht : 0 < t) (hn : 0 < n) :
    (-lam) * t + n * lam ^ 2 / 8 = n / 8 * (lam - 4 * t / n) ^ 2 - 2 * t ^ 2 / n := by
  field_simp
  ring

/-- For two cells with p > 0, nonzero variance V = 2p(1 − p) and half-width t = 2(1 − p), the quantity V g(t/V) in Bennett's bound equals 2(1 − p)[(1 + p) ln((1 + p)/p) − 1]. -/
theorem bennett_exponent_for_two_cells (p : ℝ) (hp : 0 < p) (hne : 2 * p * (1 - p) ≠ 0) :
    2 * p * (1 - p) * ((1 + 2 * (1 - p) / (2 * p * (1 - p))) * log (1 + 2 * (1 - p) / (2 * p * (1 - p))) - 2 * (1 - p) / (2 * p * (1 - p))) = 2 * (1 - p) * ((1 + p) * log ((1 + p) / p) - 1) := by
  grind

end ExponentsOfHoeffdingSAndBennett
